import Mathlib

/-!
# Energy of strained diblock copolymer lamellae between parallel walls

A symmetric diblock copolymer with bulk period L₀ and interfacial tension γ fills a trench of effective width W = wL₀ with m equally thick monolayers parallel to the walls. Chains are incompressible, with stretching energy quadratic in the monolayer thickness h. A monolayer then costs γ + Kh³ per area, where K = 4γ/L₀³ makes L₀/2 the unstrained thickness. In units of γ, a stack costs m + 4w³/m² per area, wall contacts aside, and the same volume in bulk costs 3w. These energies are taken as premises.

The symbol lam is the stretch ratio 2w/m, and d = w − m/2 is the width error in units of L₀. For two competing stacks of 2x − 1 and 2x + 1 monolayers, x is the midpoint of their unstrained widths in units of L₀. The theorems treat all variables as real numbers.
-/

open Real

namespace EnergyOfStrainedDiblockCopolymerLamellae

/-- For positive m and lam, a stack of m monolayers at width w = m·lam/2 has an excess energy over the bulk of (m/2)(lam − 1)²(lam + 2), per area and in units of γ. -/
theorem excess_energy_in_terms_of_stretch_ratio (m lam : ℝ) (hm : 0 < m) (hlam : 0 < lam) :
    m + 4 * (m * lam / 2) ^ 3 / m ^ 2 - 3 * m * lam / 2 = m / 2 * (lam - 1) ^ 2 * (lam + 2) := by
  field_simp
  ring

/-- For a stack of m > 0 monolayers stretched to width w = m/2 + d with d > 0, the excess energy over the bulk is exactly 6d²/m + 4d³/m², per area and in units of γ. -/
theorem excess_energy_of_stretched_stack_in_terms_of_width_error (m d : ℝ) (hm : 0 < m) (hd : 0 < d) :
    m + 4 * (m / 2 + d) ^ 3 / m ^ 2 - 3 * (m / 2 + d) = 6 * d ^ 2 / m + 4 * d ^ 3 / m ^ 2 := by
  field_simp
  ring

/-- For x > 0 and 2x − 1 ≠ 0, at the width given by w³ = (x² − 1/4)²/x, the stack of 2x − 1 monolayers has energy 3x + 1/(4x), per area and in units of γ. -/
theorem energy_of_stack_with_fewer_layers_at_crossing_width (x : ℝ) (hx : 0 < x) (hne : (2 * x - 1) ^ 2 ≠ 0) :
    2 * x - 1 + 4 * ((x ^ 2 - 1 / 4) ^ 2 / x) / (2 * x - 1) ^ 2 = 3 * x + 1 / (4 * x) := by
  grind

/-- For x > 0, at the same width given by w³ = (x² − 1/4)²/x, the stack of 2x + 1 monolayers also has energy 3x + 1/(4x), per area and in units of γ. -/
theorem energy_of_stack_with_more_layers_at_crossing_width (x : ℝ) (hx : 0 < x) :
    2 * x + 1 + 4 * ((x ^ 2 - 1 / 4) ^ 2 / x) / (2 * x + 1) ^ 2 = 3 * x + 1 / (4 * x) := by
  field_simp
  ring

end EnergyOfStrainedDiblockCopolymerLamellae
